import Mathlib

/-!
# Frozen-in entropy and heat of crystallisation of a model glass

A melt is cooled at constant pressure from its melting temperature tm without crystallising and becomes a glass at the glass transition temperature t. Excess quantities are molar and mean sample minus crystal at the same temperature and pressure. The excess heat capacity of the liquid at temperature T is assumed to be kk/T, with kk a constant molar energy; that of the glass is zero. Enthalpy and entropy are continuous at the glass transition. The entropy of melting is s, and the enthalpy of melting is tm·s.

The Kauzmann temperature is where the excess entropy of the liquid, extrapolated below t, reaches zero; its reciprocal is 1/tm + s/kk. The heat released when the glass crystallises isothermally at a fixed temperature below t is tm·s − kk·log(tm/t), with log the natural logarithm.
-/

open Real

namespace FrozenInEntropyAndHeatOf

/-- The excess entropy frozen into the glass, written with the entropy of melting, equals kk times the reciprocal Kauzmann temperature minus the reciprocal glass transition temperature. -/
theorem frozen_in_entropy_eq_kauzmann_form (t tm s kk : ℝ) (ht : 0 < t) (htm : 0 < tm) (hs : 0 < s) (hkk : 0 < kk) :
    s - kk * (1 / t - 1 / tm) = kk * (1 / tm + s / kk - 1 / t) := by
  field_simp
  ring

/-- The derivative of the heat released on crystallisation with respect to the glass transition temperature t is kk/t. -/
theorem deriv_crystallisation_heat_wrt_glass_transition_temperature (t tm s kk : ℝ) (ht : 0 < t) (htm : 0 < tm) (hs : 0 < s) (hkk : 0 < kk) :
    deriv (fun t ↦ tm * s - kk * log (tm / t)) t = kk / t := by
  have hder : HasDerivAt (fun t ↦ tm * s - kk * log (tm / t)) _ t :=
    ((((hasDerivAt_const _ tm).fun_div (hasDerivAt_id' _) (by positivity)).log (by positivity)).const_mul kk).const_sub (tm * s)
  rw [hder.deriv]
  field_simp
  ring

end FrozenInEntropyAndHeatOf
